import Mathlib

/-!
# Anderson model: phase-shift slope without repulsion and fourth-order repulsion terms for an empty orbital

Anderson model at zero temperature: a level of energy xe above the Fermi level, with Coulomb repulsion xU, is coupled by hybridisation V to a flat, infinitely wide band; xG is its half-width without repulsion. The phase shift is π times the occupation per spin (Friedel sum rule).

In fourth order in V, repulsion enters through a doubly occupied state; xa and xb are the energies to move a spin-up and a spin-down band electron onto the level. V⁴·wab is that state's energy contribution minus its value without repulsion, and pab = 1/xa − 1/(xa + xU).

Further, zs = 2·xe + xU; zw is wab at xa = xb = xe, and zw1 is the derivative of zw with respect to xe at fixed xU. For xe ≫ xG, the Fermi-liquid interaction parameters are, to leading order, φ₁ = (xG²/π)·zw and φ₂ = −(xG²/π)·zw1.
-/

open Real

namespace AndersonModelPhaseShiftSlopeWithout

/-- For positive xe and xG, minus the derivative of the phase shift without repulsion, π/2 − arctan(xe/xG), with respect to the level energy xe is xG/(xe² + xG²). -/
theorem neg_deriv_noninteracting_phase_shift (xe xG : ℝ) (hxe : 0 < xe) (hxG : 0 < xG) :
    -deriv (fun xe ↦ π / 2 - arctan (xe / xG)) xe = xG / (xe ^ 2 + xG ^ 2) := by
  have hder : HasDerivAt (fun xe ↦ π / 2 - arctan (xe / xG)) _ xe :=
    ((hasDerivAt_id' _).div_const xG).arctan.const_sub (π / 2)
  rw [hder.deriv]
  field_simp
  ring

/-- The contribution −(1/xa + 1/xb)²/(xa + xb + xU) of the doubly occupied state, in units of V⁴, minus its value at xU = 0 equals wab = xU(xa + xb)/[xa²·xb²·(xa + xb + xU)]. -/
theorem repulsion_term_closed_form (xa xb xU wab : ℝ) (hxa : 0 < xa) (hxb : 0 < xb) (hxU : 0 < xU)
    (ewab : wab = xU * (xa + xb) / (xa ^ 2 * xb ^ 2 * (xa + xb + xU))) :
    (1 / xa + 1 / xb) ^ 2 * (1 / (xa + xb) - 1 / (xa + xb + xU)) = wab := by
  subst ewab
  field_simp
  ring

/-- As a function of xb, the repulsion term wab has the partial fraction decomposition pab/xb² + pab²·[1/xb − 1/(xb + xa + xU)]. -/
theorem repulsion_term_partial_fractions (xa xb xU pab wab : ℝ) (hxa : 0 < xa) (hxb : 0 < xb) (hxU : 0 < xU)
    (epab : pab = 1 / xa - 1 / (xa + xU))
    (ewab : wab = xU * (xa + xb) / (xa ^ 2 * xb ^ 2 * (xa + xb + xU))) :
    wab = pab / xb ^ 2 + pab ^ 2 * (1 / xb - 1 / (xb + xa + xU)) := by
  subst ewab epab
  field_simp
  ring

/-- The derivative of pab/xb + pab²·ln[(xa + xb + xU)/xb] with respect to xb, at fixed xa and xU, is −wab. Here pab is written out as 1/xa − 1/(xa + xU). -/
theorem antiderivative_of_neg_repulsion_term (xa xb xU wab : ℝ) (hxa : 0 < xa) (hxb : 0 < xb) (hxU : 0 < xU)
    (ewab : wab = xU * (xa + xb) / (xa ^ 2 * xb ^ 2 * (xa + xb + xU))) :
    deriv (fun xb ↦ (1 / xa - 1 / (xa + xU)) / xb + (1 / xa - 1 / (xa + xU)) ^ 2 * log ((xa + xb + xU) / xb)) xb = -wab := by
  subst ewab
  have hder : HasDerivAt (fun xb ↦ (1 / xa - 1 / (xa + xU)) / xb + (1 / xa - 1 / (xa + xU)) ^ 2 * log ((xa + xb + xU) / xb)) _ xb :=
    ((hasDerivAt_const _ (1 / xa - 1 / (xa + xU))).fun_div (hasDerivAt_id' _) (by positivity)).fun_add ((((((hasDerivAt_id' _).const_add xa).add_const xU).fun_div (hasDerivAt_id' _) (by positivity)).log (by positivity)).const_mul ((1 / xa - 1 / (xa + xU)) ^ 2))
  rw [hder.deriv]
  field_simp
  ring

/-- When both excitation energies equal the level energy xe, the repulsion term takes the value zw = 2·xU/(xe³·zs). -/
theorem repulsion_term_at_level_energy (xe xU zs zw : ℝ) (hxe : 0 < xe) (hxU : 0 < xU) (ezs : zs = 2 * xe + xU)
    (ezw : zw = 2 * xU / (xe ^ 3 * zs)) :
    xU * (xe + xe) / (xe ^ 2 * xe ^ 2 * (xe + xe + xU)) = zw := by
  subst ezw ezs
  field_simp
  ring

/-- The derivative of 2·xU/[xe³·(2·xe + xU)] with respect to the level energy xe, at fixed xU, is zw1 = −2·xU·(8·xe + 3·xU)/(xe⁴·zs²). -/
theorem deriv_repulsion_term_at_level_energy (xe xU zs zw1 : ℝ) (hxe : 0 < xe) (hxU : 0 < xU) (ezs : zs = 2 * xe + xU)
    (ezw1 : zw1 = (-2) * xU * (8 * xe + 3 * xU) / (xe ^ 4 * zs ^ 2)) :
    deriv (fun xe ↦ 2 * xU / (xe ^ 3 * (2 * xe + xU))) xe = zw1 := by
  subst ezw1 ezs
  have hder : HasDerivAt (fun xe ↦ 2 * xU / (xe ^ 3 * (2 * xe + xU))) _ xe :=
    (hasDerivAt_const _ (2 * xU)).fun_div (((hasDerivAt_id' _).fun_pow 3).fun_mul (((hasDerivAt_id' _).const_mul 2).add_const xU)) (by positivity)
  rw [hder.deriv]
  field_simp
  ring

end AndersonModelPhaseShiftSlopeWithout
